import Mathlib

/-!
# Constraint counting in the SiO₂–Si₃N₄ network

A fully bonded network (SiO₂)₁₋f(SiN₄⸝₃)f has four bonds at each silicon atom, two at oxygen and three at nitrogen, all between silicon and oxygen or nitrogen. Bond lengths are fixed, and so are the relative bond directions at silicon and nitrogen; the angle at oxygen is free. Here f is the fraction of formula units with nitride stoichiometry, and r is the number of bonds of an atom. The constraints contributed by one atom of silicon, oxygen and nitrogen are nSi, nO and nN. The average number of constraints per atom is nc, to be compared with three displacement components per atom, and xN is the atomic fraction of nitrogen. The value nwrong = 3 + 9f/2 is the count that results if f is mistaken for xN.
-/

open Real

namespace ConstraintCountingInTheSioSi

/-- The r/2 stretching and 2r − 3 angular constraints of an atom with r bonds add up to 5r/2 − 3. -/
theorem stretching_plus_angular_constraints (r : ℝ) (hr : 0 < r) :
    r / 2 + (2 * r - 3) = 5 * r / 2 - 3 := by
  ring

/-- Dividing the constraints in one average formula unit by its number of atoms gives nc = 3(9 + 4f)/(9 − 2f). -/
theorem constraints_per_atom_from_composition (f nN nO nSi nc : ℝ) (hf : 0 < f) (hne : 9 - 2 * f ≠ 0)
    (hne1 : 1 + 2 * (1 - f) + 4 * f / 3 ≠ 0) (enN : nN = 5 * 3 / 2 - 3) (enO : nO = 2 / 2)
    (enSi : nSi = 5 * 4 / 2 - 3) (enc : nc = 3 * (9 + 4 * f) / (9 - 2 * f)) :
    (nSi + 2 * (1 - f) * nO + 4 * f / 3 * nN) / (1 + 2 * (1 - f) + 4 * f / 3) = nc := by
  subst enc enSi enO enN
  grind

/-- The number of constraints per atom is three plus 9/2 times the atomic fraction of nitrogen, where this fraction is 4f/(9 − 2f). -/
theorem constraints_per_atom_from_nitrogen_fraction (f nc xN : ℝ) (hf : 0 < f) (hne : 9 - 2 * f ≠ 0)
    (enc : nc = 3 * (9 + 4 * f) / (9 - 2 * f)) (exN : xN = 4 * f / (9 - 2 * f)) :
    3 + 9 * xN / 2 = nc := by
  subst exN enc
  grind

/-- The number of constraints per atom is three plus an excess of 18f/(9 − 2f). -/
theorem constraints_per_atom_as_three_plus_excess (f nc : ℝ) (hf : 0 < f) (hne : 9 - 2 * f ≠ 0) (enc : nc = 3 * (9 + 4 * f) / (9 - 2 * f)) :
    3 + 18 * f / (9 - 2 * f) = nc := by
  subst enc
  grind

/-- Mistaking f for the atomic fraction of nitrogen changes the number of constraints per atom by 9f(5 − 2f)/(2(9 − 2f)). -/
theorem count_error_from_mistaken_nitrogen_fraction (f nc nwrong : ℝ) (hf : 0 < f) (hne : 9 - 2 * f ≠ 0) (hne1 : 2 * (9 - 2 * f) ≠ 0)
    (enc : nc = 3 * (9 + 4 * f) / (9 - 2 * f)) (enwrong : nwrong = 3 + 9 * f / 2) :
    nwrong - nc = 9 * f * (5 - 2 * f) / (2 * (9 - 2 * f)) := by
  subst enwrong enc
  grind

/-- The excess over three constraints per atom in the mistaken count is (9 − 2f)/4 times the correct excess. -/
theorem ratio_of_mistaken_to_correct_excess (f nc nwrong : ℝ) (hf : 0 < f) (hne : 9 - 2 * f ≠ 0) (hne1 : nc - 3 ≠ 0)
    (enc : nc = 3 * (9 + 4 * f) / (9 - 2 * f)) (enwrong : nwrong = 3 + 9 * f / 2) :
    (nwrong - 3) / (nc - 3) = (9 - 2 * f) / 4 := by
  subst enwrong enc
  grind

end ConstraintCountingInTheSioSi
